import Mathlib

/-!
# Heat flux around a line source on an anisotropic crystal

A long, straight line source heats the surface of a crystal with anisotropic thermal conductivity. The coordinate x lies in the surface, perpendicular to the line, and z is the depth into the crystal; both are measured from the line and taken positive. The conductivity tensor has the xx component ka, the zz component kb and the xz component kc. The number g > 0 only parametrizes kc = (g − 1/2)/2.

The temperature is taken to be −amp · ln phi up to an additive constant, with amp > 0 and the quadratic form phi = kb·x² − 2·kc·x·z + ka·z². The heat flux components fx along x and fz along z follow from this temperature by Fourier's law.
-/

open Real

namespace HeatFluxAroundALineSource

/-- For the logarithmic temperature field, the heat flux component along the surface, perpendicular to the line, is 2·amp·(ka·kb − kc²)·x/phi. -/
theorem heat_flux_x_of_log_temperature (x z ka kb amp g kc fx phi : ℝ) (hx : 0 < x) (hz : 0 < z) (hka : 0 < ka) (hkb : 0 < kb)
    (hamp : 0 < amp) (hg : 0 < g) (hne : phi ≠ 0) (ekc : kc = (g - 1 / 2) / 2)
    (efx : fx = (-ka) * deriv (fun x ↦ (-amp) * log (kb * x ^ 2 - 2 * ((g - 1 / 2) / 2) * x * z + ka * z ^ 2)) x - kc * deriv (fun z ↦ (-amp) * log (kb * x ^ 2 - 2 * ((g - 1 / 2) / 2) * x * z + ka * z ^ 2)) z)
    (ephi : phi = kb * x ^ 2 - 2 * kc * x * z + ka * z ^ 2) :
    fx = 2 * amp * (ka * kb - kc ^ 2) * x / phi := by
  subst ephi efx ekc
  have hder1 : HasDerivAt (fun x ↦ (-amp) * log (kb * x ^ 2 - 2 * ((g - 1 / 2) / 2) * x * z + ka * z ^ 2)) _ x :=
    ((((((hasDerivAt_id' _).fun_pow 2).const_mul kb).fun_sub (((hasDerivAt_id' _).const_mul (2 * ((g - 1 / 2) / 2))).mul_const z)).add_const (ka * z ^ 2)).log (by positivity)).const_mul (-amp)
  have hder2 : HasDerivAt (fun z ↦ (-amp) * log (kb * x ^ 2 - 2 * ((g - 1 / 2) / 2) * x * z + ka * z ^ 2)) _ z :=
    (((((hasDerivAt_id' _).const_mul (2 * ((g - 1 / 2) / 2) * x)).const_sub (kb * x ^ 2)).fun_add (((hasDerivAt_id' _).fun_pow 2).const_mul ka)).log (by positivity)).const_mul (-amp)
  rw [hder1.deriv, hder2.deriv]
  ring

/-- For the same temperature field, the heat flux component into the crystal is 2·amp·(ka·kb − kc²)·z/phi. -/
theorem heat_flux_z_of_log_temperature (x z ka kb amp g kc fz phi : ℝ) (hx : 0 < x) (hz : 0 < z) (hka : 0 < ka) (hkb : 0 < kb)
    (hamp : 0 < amp) (hg : 0 < g) (hne : phi ≠ 0) (ekc : kc = (g - 1 / 2) / 2)
    (efz : fz = (-kc) * deriv (fun x ↦ (-amp) * log (kb * x ^ 2 - 2 * ((g - 1 / 2) / 2) * x * z + ka * z ^ 2)) x - kb * deriv (fun z ↦ (-amp) * log (kb * x ^ 2 - 2 * ((g - 1 / 2) / 2) * x * z + ka * z ^ 2)) z)
    (ephi : phi = kb * x ^ 2 - 2 * kc * x * z + ka * z ^ 2) :
    fz = 2 * amp * (ka * kb - kc ^ 2) * z / phi := by
  subst ephi efz ekc
  have hder1 : HasDerivAt (fun x ↦ (-amp) * log (kb * x ^ 2 - 2 * ((g - 1 / 2) / 2) * x * z + ka * z ^ 2)) _ x :=
    ((((((hasDerivAt_id' _).fun_pow 2).const_mul kb).fun_sub (((hasDerivAt_id' _).const_mul (2 * ((g - 1 / 2) / 2))).mul_const z)).add_const (ka * z ^ 2)).log (by positivity)).const_mul (-amp)
  have hder2 : HasDerivAt (fun z ↦ (-amp) * log (kb * x ^ 2 - 2 * ((g - 1 / 2) / 2) * x * z + ka * z ^ 2)) _ z :=
    (((((hasDerivAt_id' _).const_mul (2 * ((g - 1 / 2) / 2) * x)).const_sub (kb * x ^ 2)).fun_add (((hasDerivAt_id' _).fun_pow 2).const_mul ka)).log (by positivity)).const_mul (-amp)
  rw [hder1.deriv, hder2.deriv]
  ring

/-- The x derivative of the quadratic form phi times x, plus its z derivative times z, equals 2·phi. -/
theorem euler_relation_for_quadratic_form (x z ka kb g kc phi : ℝ) (hx : 0 < x) (hz : 0 < z) (hka : 0 < ka) (hkb : 0 < kb)
    (hg : 0 < g) (ekc : kc = (g - 1 / 2) / 2)
    (ephi : phi = kb * x ^ 2 - 2 * kc * x * z + ka * z ^ 2) :
    x * deriv (fun x ↦ kb * x ^ 2 - 2 * ((g - 1 / 2) / 2) * x * z + ka * z ^ 2) x + z * deriv (fun z ↦ kb * x ^ 2 - 2 * ((g - 1 / 2) / 2) * x * z + ka * z ^ 2) z = 2 * phi := by
  subst ephi ekc
  have hder1 : HasDerivAt (fun x ↦ kb * x ^ 2 - 2 * ((g - 1 / 2) / 2) * x * z + ka * z ^ 2) _ x :=
    ((((hasDerivAt_id' _).fun_pow 2).const_mul kb).fun_sub (((hasDerivAt_id' _).const_mul (2 * ((g - 1 / 2) / 2))).mul_const z)).add_const (ka * z ^ 2)
  have hder2 : HasDerivAt (fun z ↦ kb * x ^ 2 - 2 * ((g - 1 / 2) / 2) * x * z + ka * z ^ 2) _ z :=
    (((hasDerivAt_id' _).const_mul (2 * ((g - 1 / 2) / 2) * x)).const_sub (kb * x ^ 2)).fun_add (((hasDerivAt_id' _).fun_pow 2).const_mul ka)
  rw [hder1.deriv, hder2.deriv]
  ring

end HeatFluxAroundALineSource
